import Mathlib

/-!
# Gap statistics and hop rates in a single-file lattice gas with neighbour interaction

Oxygen atoms on silver are modelled as an equilibrium single-file lattice gas at coverage th. Adjacent atoms have interaction energy ε, and w = exp(ε/(k_B·T)). An atom hops to an empty neighbouring site at rate Γ, or wΓ if the site behind it is occupied.

Gaps (numbers of empty sites between successive atoms) are independent, with weight 1/w for size 0 and xᵍ for size g ≥ 1. Their weight sum is taken as Zx = 1/w+x/(1−x); px is the probability that a gap is open (nonzero), and mx = x·(dZx/dx)/Zx is the mean gap. Expressed through coverage, mg is the mean gap, p the open probability and vg the gap variance, with r = √(1+4·th·(1−th)·(1/w−1)). The indicators s1 (gap to an atom's right) and s2 (gap to its left) are 1 if open, otherwise 0.
-/

open Real

namespace GapStatisticsAndHopRatesIn

/-- The odds that a gap is open, px/(1 − px), equal w·x/(1 − x). -/
theorem open_gap_odds (x w Zx px : ℝ) (hx : 0 < x) (hw : 0 < w) (hne : 1 - x ≠ 0) (hne1 : Zx ≠ 0)
    (hne2 : 1 - px ≠ 0) (eZx : Zx = 1 / w + x / (1 - x)) (epx : px = x / (1 - x) / Zx) :
    px / (1 - px) = w * x / (1 - x) := by
  subst epx eZx
  grind

/-- The mean gap mx = x·(dZx/dx)/Zx equals px/(1 − x). -/
theorem mean_gap_from_open_probability (x w Zx mx px : ℝ) (hx : 0 < x) (hw : 0 < w) (hne : 1 - x ≠ 0) (hne1 : Zx ≠ 0)
    (eZx : Zx = 1 / w + x / (1 - x))
    (emx : mx = x * deriv (fun x ↦ 1 / w + x / (1 - x)) x / Zx) (epx : px = x / (1 - x) / Zx) :
    mx = px / (1 - x) := by
  subst epx emx eZx
  have hder : HasDerivAt (fun x ↦ 1 / w + x / (1 - x)) _ x :=
    ((hasDerivAt_id' _).fun_div ((hasDerivAt_id' _).const_sub 1) hne).const_add (1 / w)
  rw [hder.deriv]
  field_simp
  ring

/-- The probability of an open gap and the mean gap satisfy px² = w·(1 − px)·(mx − px). -/
theorem open_probability_satisfies_quadratic (x w Zx mx px : ℝ) (hx : 0 < x) (hw : 0 < w) (hne : 1 - x ≠ 0) (hne1 : Zx ≠ 0)
    (eZx : Zx = 1 / w + x / (1 - x))
    (emx : mx = x * deriv (fun x ↦ 1 / w + x / (1 - x)) x / Zx) (epx : px = x / (1 - x) / Zx) :
    px ^ 2 = w * (1 - px) * (mx - px) := by
  subst epx emx eZx
  have hder : HasDerivAt (fun x ↦ 1 / w + x / (1 - x)) _ x :=
    ((hasDerivAt_id' _).fun_div ((hasDerivAt_id' _).const_sub 1) hne).const_add (1 / w)
  rw [hder.deriv]
  grind

/-- With mg = (1 − th)/th and p = 2(1 − th)/(1 + r), the expression mg²·(2/p − 1) − mg for the gap variance equals vg = (1 − th)·r/th². -/
theorem gap_variance_in_terms_of_coverage (th w mg r p vg : ℝ) (hth : 0 < th) (hw : 0 < w) (hne : 1 + r ≠ 0) (hne1 : p ≠ 0)
    (emg : mg = (1 - th) / th) (er : r = √(1 + 4 * th * (1 - th) * (1 / w - 1)))
    (ep : p = 2 * (1 - th) / (1 + r)) (evg : vg = (1 - th) * r / th ^ 2) :
    mg ^ 2 * (2 / p - 1) - mg = vg := by
  subst evg ep er emg
  grind

/-- In units of Γ, an atom's rate of hopping right, s1·(w − (w − 1)·s2), minus its rate of hopping left, s2·(w − (w − 1)·s1), equals w·(s1 − s2). -/
theorem hop_rate_difference_linear_in_gap_indicators (w s1 s2 : ℝ) (hw : 0 < w) :
    s1 * (w - (w - 1) * s2) - s2 * (w - (w - 1) * s1) = w * (s1 - s2) := by
  ring

/-- For pure site blocking, w = 1, the expression (1 − th)·r/th² for the gap variance reduces to (1 − th)/th². -/
theorem gap_variance_for_pure_blocking (th : ℝ) (hth : 0 < th) :
    (1 - th) * √(1 + 4 * th * (1 - th) * (1 / 1 - 1)) / th ^ 2 = (1 - th) / th ^ 2 := by
  norm_num

/-- For pure site blocking, w = 1, the expression w·mg·(1 − p) for the mean hop rate per direction in units of Γ, with mg = (1 − th)/th and p = 2(1 − th)/(1 + r), reduces to 1 − th. -/
theorem mean_hop_rate_for_pure_blocking (th : ℝ) (hth : 0 < th) (hne : 1 + √(1 + 4 * th * (1 - th) * (1 / 1 - 1)) ≠ 0) :
    1 * ((1 - th) / th) * (1 - 2 * (1 - th) / (1 + √(1 + 4 * th * (1 - th) * (1 / 1 - 1)))) = 1 - th := by
  grind

end GapStatisticsAndHopRatesIn
